import Mathlib

/-!
# Recursive Fermi-operator expansion: the denominator and the closed form after two steps

The Fermi function 1/(1 + eˣ) of a Hermitian Hamiltonian H is approximated by m steps of the recursion Xₖ₊₁ = Xₖ²[Xₖ² + (I − Xₖ)²]⁻¹, starting from X₀ = I/2 − β(H − μI)/(4n). Here n = 2ᵐ, I is the identity, μ the chemical potential and β = 1/(k_B T) the inverse temperature. All Xₖ are diagonal in an eigenbasis of H, so the recursion acts on each eigenvalue separately, and the theorems concern these real numbers.

The symbol x = β(ε − μ) is the scaled energy of an eigenstate of H with energy ε, and r is an eigenvalue of some Xₖ. For m = 2, so that n = 4, 2n = 8 and 4n = 16, the symbols r0, r1 and r2 are that state's eigenvalues of X₀, X₁ and X₂; r2 is its approximate occupation.
-/

open Real

namespace RecursiveFermiOperatorExpansionTheDenominator

/-- For a positive eigenvalue r, the denominator r² + (1 − r)² of a recursion step equals 1/2 + 2(r − 1/2)². -/
theorem recursion_denominator_completed_square (r : ℝ) (hr : 0 < r) :
    r ^ 2 + (1 - r) ^ 2 = 1 / 2 + 2 * (r - 1 / 2) ^ 2 := by
  ring

/-- For a state above the chemical potential (x > 0), two recursion steps from r0 = 1/2 − x/16 give the approximate occupation r2 = (8 − x)⁴/((8 − x)⁴ + (8 + x)⁴), provided the denominators of both steps and of this expression are nonzero. -/
theorem two_step_occupation_closed_form (x r0 r1 r2 : ℝ) (hx : 0 < x) (hne : r0 ^ 2 + (1 - r0) ^ 2 ≠ 0)
    (hne1 : r1 ^ 2 + (1 - r1) ^ 2 ≠ 0) (hne2 : (8 - x) ^ 4 + (8 + x) ^ 4 ≠ 0)
    (er0 : r0 = 1 / 2 - x / 16) (er1 : r1 = r0 ^ 2 / (r0 ^ 2 + (1 - r0) ^ 2))
    (er2 : r2 = r1 ^ 2 / (r1 ^ 2 + (1 - r1) ^ 2)) :
    r2 = (8 - x) ^ 4 / ((8 - x) ^ 4 + (8 + x) ^ 4) := by
  subst er2 er1 er0
  grind

end RecursiveFermiOperatorExpansionTheDenominator
